import Mathlib

/-!
# Droop ratio and word-length limit of a NOR match line

A precharged NOR match line is discharged by ns identical parallel cells (ns is treated as real); x is its voltage droop. At x = 0 a mismatching cell draws I_on and a matching cell leaks I_off, with Ks = I_on/I_off.

For constant currents, Ss = Ks+ns−1 is the current of a line with one mismatch, in units of I_off, and r0s = ns/Ss is the ratio of full-match droop to one-mismatch droop. Requiring that this ratio not exceed a fraction fs gives the word-length limit n0s.

For voltage-dependent currents, the model takes the on-current as I_on(1−aa·x) and the leakage as I_off·exp(−bb·x). The excess current is the on-current minus the leakage. The coefficients aa, bb and gs are the fractional slopes −(di/dx)/i at x = 0 of the on-current, leakage and excess current, respectively.
-/

open Real

namespace DroopRatioAndWordLengthLimit

/-- At the word length n0s = fs(Ks − 1)/(1 − fs), the constant-current droop ratio n0s/(Ks + n0s − 1) equals the chosen fraction fs. -/
theorem droop_ratio_at_word_length_limit_eq_chosen_fraction (Ks fs n0s : ℝ) (hKs : 0 < Ks) (hfs : 0 < fs) (hne : 1 - fs ≠ 0)
    (hne1 : Ks + n0s - 1 ≠ 0) (en0s : n0s = fs * (Ks - 1) / (1 - fs)) :
    n0s / (Ks + n0s - 1) = fs := by
  subst en0s
  grind

/-- For a linear on-current and an exponential leakage, with Ks ≠ 1, minus the derivative of the excess current with respect to the droop at x = 0, divided by the excess current there, is gs = (Ks·aa − bb)/(Ks − 1). -/
theorem fractional_slope_of_excess_current (aa bb Ks gs : ℝ) (haa : 0 < aa) (hbb : 0 < bb) (hKs : 0 < Ks) (hne : Ks - 1 ≠ 0)
    (egs : gs = (Ks * aa - bb) / (Ks - 1)) :
    (-deriv (fun x ↦ Ks * (1 - aa * x) - exp ((-bb) * x)) 0) / (Ks - 1) = gs := by
  subst egs
  have hder : HasDerivAt (fun x ↦ Ks * (1 - aa * x) - exp ((-bb) * x)) _ 0 :=
    ((((hasDerivAt_id' _).const_mul aa).const_sub 1).const_mul Ks).fun_sub ((hasDerivAt_id' _).const_mul (-bb)).exp
  rw [hder.deriv]
  simp
  ring

/-- At fixed Ks, the logarithmic derivative of the constant-current droop ratio with respect to the word length, (ns/r0s)·d(r0s)/d(ns), equals 1 − r0s. -/
theorem log_derivative_of_droop_ratio_in_word_length (Ks ns Ss r0s : ℝ) (hKs : 0 < Ks) (hns : 0 < ns) (hne : Ss ≠ 0) (hne1 : r0s ≠ 0)
    (hne2 : Ks + ns - 1 ≠ 0) (eSs : Ss = Ks + ns - 1) (er0s : r0s = ns / Ss) :
    ns * deriv (fun ns ↦ ns / (Ks + ns - 1)) ns / r0s = 1 - r0s := by
  subst er0s eSs
  have hder : HasDerivAt (fun ns ↦ ns / (Ks + ns - 1)) _ ns :=
    (hasDerivAt_id' _).fun_div (((hasDerivAt_id' _).const_add Ks).sub_const 1) hne2
  rw [hder.deriv]
  field_simp

end DroopRatioAndWordLengthLimit
